import Mathlib

/-!
# Water dose for replacing surface chloride by hydroxyl on HfO₂

Water vapour flows into a well-mixed chamber and replaces chloride on an HfO₂ surface by hydroxyl: s–Cl + H₂O ⇌ s–OH + HCl. The inflow contains no HCl, the gases are ideal, the sites mix ideally, the exchange stays at equilibrium, and no other reaction consumes or releases water or HCl. The dose is the water supplied per exchangeable site, starting from full chloride coverage, with negligible gas storage in the chamber.

K is the constant equilibrium constant of the exchange as written, and th is the fraction of exchangeable sites that carry Cl. f is the value of th at the end of the dose, and x = 1 − f is the fraction of sites cleared of chloride. The HCl fraction is the partial pressure of HCl divided by the sum of those of HCl and water. log is the natural logarithm.
-/

open Real

namespace WaterDoseForReplacingSurfaceChloride

/-- If the ratio of HCl pressure to water pressure is r = K·th/(1 − th), the HCl fraction r/(1 + r) equals K·th/(1 − th + K·th). -/
theorem hcl_fraction_from_pressure_ratio (K th : ℝ) (hK : 0 < K) (hth : 0 < th) (hne : 1 + K * th / (1 - th) ≠ 0)
    (hne1 : 1 - th ≠ 0) (hne2 : 1 - th + K * th ≠ 0) :
    K * th / (1 - th) / (1 + K * th / (1 - th)) = K * th / (1 - th + K * th) := by
  field_simp

/-- The derivative of the HCl fraction K·th/(1 − th + K·th) with respect to th is K/(1 − th + K·th)². -/
theorem deriv_hcl_fraction_wrt_chloride_coverage (K th : ℝ) (hK : 0 < K) (hth : 0 < th) (hne : 1 - th + K * th ≠ 0)
    (hne1 : (1 - th + K * th) ^ 2 ≠ 0) :
    deriv (fun th ↦ K * th / (1 - th + K * th)) th = K / (1 - th + K * th) ^ 2 := by
  have hder : HasDerivAt (fun th ↦ K * th / (1 - th + K * th)) _ th :=
    ((hasDerivAt_id' _).const_mul K).fun_div (((hasDerivAt_id' _).const_sub 1).fun_add ((hasDerivAt_id' _).const_mul K)) hne
  rw [hder.deriv]
  ring

/-- The dose log(1/f)/K + (1 − 1/K)(1 − f) is the sum of the stoichiometric demand 1 − f and the excess (log(1/f) − (1 − f))/K. -/
theorem dose_eq_stoichiometric_demand_add_excess (K f : ℝ) (hK : 0 < K) (hf : 0 < f) :
    log (1 / f) / K + (1 - 1 / K) * (1 - f) = 1 - f + (log (1 / f) - (1 - f)) / K := by
  ring

/-- At x = 0, the derivative of the dose with respect to the removed fraction x is 1 for every positive K. -/
theorem deriv_dose_wrt_removed_fraction_at_zero (K : ℝ) (hK : 0 < K) :
    deriv (fun x ↦ (-log (1 - x)) / K + (1 - 1 / K) * x) 0 = 1 := by
  have hder : HasDerivAt (fun x ↦ (-log (1 - x)) / K + (1 - 1 / K) * x) _ 0 :=
    ((((hasDerivAt_id' _).const_sub 1).log (by positivity)).fun_neg.div_const K).fun_add ((hasDerivAt_id' _).const_mul (1 - 1 / K))
  rw [hder.deriv]
  ring

end WaterDoseForReplacingSurfaceChloride
